import Mathlib

/-!
# Vibrational energy and heat capacity of a diatomic gas

The molecules of a diatomic gas vibrate as harmonic oscillators in thermal equilibrium. Their levels are non-degenerate and equally spaced by a fixed energy quantum ε, and energy is measured from the bottom of the potential well. The temperature of the gas is t, and th = ε/k is its vibrational temperature, with k the Boltzmann constant. The ratio th/t is called x where it serves as the variable itself. The mean vibrational energy of a molecule, in units of ε, is taken to be 1/2 + 1/(exp x − 1), where 1/2 is the zero-point energy and 1/(exp x − 1) is the mean number of quanta. Multiplied by th, this expression is the molar vibrational energy divided by the gas constant, and the derivative of that product with respect to t is the molar vibrational heat capacity divided by the gas constant.
-/

open Real

namespace VibrationalEnergyAndHeatCapacityOf

/-- The derivative of the molar vibrational energy with respect to temperature, divided by the gas constant, is (th/t)² exp(th/t)/(exp(th/t) − 1)². -/
theorem heat_capacity_from_vibrational_energy (t th : ℝ) (ht : 0 < t) (hth : 0 < th) (hne : exp (th / t) - 1 ≠ 0)
    (hne1 : (exp (th / t) - 1) ^ 2 ≠ 0) :
    deriv (fun t ↦ th * (1 / 2 + 1 / (exp (th / t) - 1))) t = (th / t) ^ 2 * exp (th / t) / (exp (th / t) - 1) ^ 2 := by
  have hder : HasDerivAt (fun t ↦ th * (1 / 2 + 1 / (exp (th / t) - 1))) _ t :=
    (((hasDerivAt_const _ 1).fun_div (((hasDerivAt_const _ th).fun_div (hasDerivAt_id' _) (by positivity)).exp.sub_const 1) hne).const_add (1 / 2)).const_mul th
  rw [hder.deriv]
  ring

/-- The derivative with respect to x of the mean vibrational energy per molecule, in units of the quantum, equals 1/4 minus the square of that energy. -/
theorem deriv_mean_energy_eq_quarter_sub_sq (x : ℝ) (hx : 0 < x) (hne : exp x - 1 ≠ 0) :
    deriv (fun x ↦ 1 / 2 + 1 / (exp x - 1)) x = 1 / 4 - (1 / 2 + 1 / (exp x - 1)) ^ 2 := by
  have hder : HasDerivAt (fun x ↦ 1 / 2 + 1 / (exp x - 1)) _ x :=
    ((hasDerivAt_const _ 1).fun_div ((hasDerivAt_id' _).exp.sub_const 1) hne).const_add (1 / 2)
  rw [hder.deriv]
  field_simp
  ring

end VibrationalEnergyAndHeatCapacityOf
